import Mathlib

/-!
# Apparent activation energy of hydrogen blistering with traps

In a model of boron-doped silicon, hydrogen diffuses to a plane of cavities, and a blister appears once a fixed fraction has arrived. Mobile hydrogen has a diffusivity proportional to exp(−bt·Es), where bt = 1/(k_B·T) is the inverse thermal energy and Es the migration energy. Boron atoms are immobile traps with binding energy Et, and cs is the ratio of trap density to interstitial site density. Both kinds of site are sparsely occupied, and Es, Et and cs are positive and independent of temperature. The equilibrium ratio of trapped to mobile hydrogen is Kb = cs·exp(bt·Et). In local equilibrium the blistering time is proportional to (1 + Kb)·exp(bt·Es). The apparent activation energy, the derivative of the logarithm of this time with respect to bt, is then Es + Et·Kb/(1 + Kb). The theorems take this expression as their starting point.
-/

open Real

namespace ApparentActivationEnergyOfHydrogenBlistering

/-- For bt > 0, the derivative of the apparent activation energy with respect to bt equals Et²·Kb/(1 + Kb)², where Kb = cs·exp(bt·Et). -/
theorem apparent_activation_energy_deriv_inverse_temperature (bt Es Et cs Kb : ℝ) (hbt : 0 < bt) (hEs : 0 < Es) (hEt : 0 < Et) (hcs : 0 < cs)
    (eKb : Kb = cs * exp (bt * Et)) :
    deriv (fun bt ↦ Es + Et * (cs * exp (bt * Et)) / (1 + cs * exp (bt * Et))) bt = Et ^ 2 * Kb / (1 + Kb) ^ 2 := by
  subst eKb
  have hder : HasDerivAt (fun bt ↦ Es + Et * (cs * exp (bt * Et)) / (1 + cs * exp (bt * Et))) _ bt :=
    (((((hasDerivAt_id' _).mul_const Et).exp.const_mul cs).const_mul Et).fun_div ((((hasDerivAt_id' _).mul_const Et).exp.const_mul cs).const_add 1) (by positivity)).const_add Es
  rw [hder.deriv]
  ring

/-- At bt = 0, which corresponds to infinite temperature, the expression for the apparent activation energy takes the value Es + Et·cs/(1 + cs). -/
theorem apparent_activation_energy_at_zero_inverse_temperature (Es Et cs : ℝ) (hEs : 0 < Es) (hEt : 0 < Et) (hcs : 0 < cs) :
    Es + Et * (cs * exp (0 * Et)) / (1 + cs * exp (0 * Et)) = Es + Et * cs / (1 + cs) := by
  norm_num

end ApparentActivationEnergyOfHydrogenBlistering
